import Mathlib

/-!
# Radicals over a wafer in plasma ALD: site conversion rate and slope of a gap mode

In the plasma step of atomic layer deposition, radicals diffuse inward from the rim through the gap between a wafer, where some recombine, and a reflecting lid. The radical density is taken as steady and the velocities as Maxwellian, so the flux onto the wafer is ns·vs/4, where ns is the local number density at the wafer and vs the mean thermal speed. The wafer has Nn reactive sites per unit area. An incident radical converts a site with probability ks·(1 − θ), where θ is the converted fraction and ks the reaction probability on an unconverted surface. The time t runs from the start of the plasma step.

Across the gap, the density is expanded in modes cos(w·(1 − z/Hs)), where z is the height above the wafer, Hs the gap height and w a dimensionless mode parameter. The quantities t, vs, ks, ns, Nn, w and Hs are positive.
-/

open Real

namespace RadicalsOverAWaferInPlasma

/-- The coverage θ(t) = 1 − exp(−ks·vs·ns·t/(4·Nn)) satisfies the rate law Nn·dθ/dt = ks·(1 − θ)·ns·vs/4 for t > 0, with 1 − θ written out as the exponential. -/
theorem exponential_coverage_satisfies_site_conversion_rate_law (t vs ks ns Nn : ℝ) (ht : 0 < t) (hvs : 0 < vs) (hks : 0 < ks) (hns : 0 < ns)
    (hNn : 0 < Nn) :
    Nn * deriv (fun t ↦ 1 - exp ((-ks) * vs * ns * t / (4 * Nn))) t = ks * exp ((-ks) * vs * ns * t / (4 * Nn)) * ns * vs / 4 := by
  have hder : HasDerivAt (fun t ↦ 1 - exp ((-ks) * vs * ns * t / (4 * Nn))) _ t :=
    (((hasDerivAt_id' _).const_mul ((-ks) * vs * ns)).div_const (4 * Nn)).exp.const_sub 1
  rw [hder.deriv]
  field_simp

/-- At the wafer, z = 0, the derivative of the mode cos(w·(1 − z/Hs)) with respect to the height z equals w·sin(w)/Hs. -/
theorem gap_mode_slope_at_wafer (w Hs : ℝ) (hw : 0 < w) (hHs : 0 < Hs) :
    deriv (fun z ↦ cos (w * (1 - z / Hs))) 0 = w * sin w / Hs := by
  have hder : HasDerivAt (fun z ↦ cos (w * (1 - z / Hs))) _ 0 :=
    ((((hasDerivAt_id' _).div_const Hs).const_sub 1).const_mul w).cos
  rw [hder.deriv]
  ring

end RadicalsOverAWaferInPlasma
